import Mathlib

/-!
# Ginzburg–Landau superheating field: critical field, screening profile and perturbation energy

A flat Ginzburg–Landau superconductor screens a parallel magnetic field. In SI units, aa=|α| and bb=β give the Landau coefficients, mm is the pair mass, ee the elementary charge, hb=ħ, m0=μ₀. The thermodynamic critical field obeys μ₀Hc²=α²/β. Penetration depth λ and coherence length ξ obey λ²=mm·bb/(4·m0·ee²·aa) and ξ²=hb²/(2·mm·aa); κ=λ/ξ.

Below, lengths are in units of λ. The Meissner state has reduced order-parameter amplitude f and reduced superfluid momentum −u along y, parallel to the surface. For κ→∞, u=√2/cosh(x), where x is depth plus a positive offset.

A perturbation of wave number k changes f by c·cos(ky), the normal momentum by av·sin(ky), and the y momentum by b0·cos(ky); b1 is the depth derivative of b0, and t=k²/κ². Taking f²=1−u² and neglecting the depth derivative of c, the y-averaged second-order energy density is proportional to (2f²+t)c² − 4f·u·c·b0 + f²(av²+b0²) + (b1−k·av)².
-/

open Real

namespace GinzburgLandauSuperheatingFieldCriticalField

/-- The square of ħ/(2√2·e), divided by λ²ξ², equals μ₀α²/β, which is (μ₀Hc)². -/
theorem critical_field_squared_from_penetration_depth_and_coherence_length (aa bb mm ee hb m0 : ℝ) (haa : 0 < aa) (hbb : 0 < bb) (hmm : 0 < mm) (hee : 0 < ee)
    (hhb : 0 < hb) (hm0 : 0 < m0) :
    (hb / (2 * √2 * ee)) ^ 2 / (mm * bb / (4 * m0 * ee ^ 2 * aa) * (hb ^ 2 / (2 * mm * aa))) = m0 * aa ^ 2 / bb := by
  field_simp
  rw [Real.sq_sqrt (by positivity)]
  ring

/-- For the profile u = √2/cosh(x) and x > 0, the reduced magnetic field −du/dx equals √2·sinh(x)/cosh²(x). -/
theorem screening_field_of_sech_momentum_profile (x : ℝ) (hx : 0 < x) :
    -deriv (fun x ↦ √2 / cosh x) x = √2 * sinh x / (cosh x) ^ 2 := by
  have hder : HasDerivAt (fun x ↦ √2 / cosh x) _ x :=
    (hasDerivAt_const _ (√2)).fun_div (hasDerivAt_id' _).cosh (by positivity)
  rw [hder.deriv]
  ring

/-- The energy terms f²·av² + (b1 − k·av)² have zero derivative with respect to the normal momentum amplitude av at av = k·b1/(f² + k²). -/
theorem energy_stationary_in_normal_momentum_amplitude (k f b1 : ℝ) (hk : 0 < k) (hf : 0 < f) :
    deriv (fun av ↦ f ^ 2 * av ^ 2 + (b1 - k * av) ^ 2) (k * b1 / (f ^ 2 + k ^ 2)) + 1 = 1 := by
  have hder : HasDerivAt (fun av ↦ f ^ 2 * av ^ 2 + (b1 - k * av) ^ 2) _ (k * b1 / (f ^ 2 + k ^ 2)) :=
    (((hasDerivAt_id' _).fun_pow 2).const_mul (f ^ 2)).fun_add ((((hasDerivAt_id' _).const_mul k).const_sub b1).fun_pow 2)
  rw [hder.deriv]
  field_simp
  ring

/-- At av = k·b1/(f² + k²), the energy terms f²·av² + (b1 − k·av)² equal f²·b1²/(f² + k²). -/
theorem energy_terms_at_stationary_normal_momentum_amplitude (k f b1 : ℝ) (hk : 0 < k) (hf : 0 < f) :
    f ^ 2 * (k * b1 / (f ^ 2 + k ^ 2)) ^ 2 + (b1 - k * (k * b1 / (f ^ 2 + k ^ 2))) ^ 2 = f ^ 2 * b1 ^ 2 / (f ^ 2 + k ^ 2) := by
  field_simp
  ring

/-- When the order-parameter perturbation has amplitude c = 2f·u·b0/(2f² + t), the energy terms (2f² + t)c² − 4f·u·c·b0 equal −4f²·u²·b0²/(2f² + t). -/
theorem energy_terms_after_eliminating_order_parameter_perturbation (t f b0 u : ℝ) (ht : 0 < t) (hf : 0 < f) (hu : 0 < u) :
    (2 * f ^ 2 + t) * (2 * f * u * b0 / (2 * f ^ 2 + t)) ^ 2 - 4 * f * u * (2 * f * u * b0 / (2 * f ^ 2 + t)) * b0 = (-4) * f ^ 2 * u ^ 2 * b0 ^ 2 / (2 * f ^ 2 + t) := by
  field_simp
  ring

end GinzburgLandauSuperheatingFieldCriticalField
